import Mathlib

/-!
# Output of a differential capacitive half-bridge with parasitic capacitance

A movable centre plate lies between two parallel fixed plates held at the potentials +s and −s relative to ground. The field in each gap is uniform, and fringing fields are neglected. The centre plate and everything connected to it form an isolated node with net charge q. Its displacement from the middle, divided by the rest width of one gap, is u, positive towards the plate at +s and less than 1 in magnitude. At rest, each gap has the capacitance cc. At displacement u, the capacitances are cc / (1 − u) on the +s side and cc / (1 + u) on the −s side. The constant parasitic capacitance from the node to ground is p, and k = p / (2 · cc) is the loading ratio. For q = 0, the potential of the centre plate divided by s is u / (1 + k · (1 − u²)).
-/

open Real

namespace OutputOfADifferentialCapacitiveHalf

/-- The centre-plate potential given by the charge balance with the two gap capacitances equals a single fraction in the normalised displacement, with the net charge and the parasitic capacitance included. -/
theorem centre_potential_eq_displacement_form (u cc p s q : ℝ) (hu : 0 < u) (hcc : 0 < cc) (hp : 0 < p) (hs : 0 < s) (hq : 0 < q)
    (hne : cc / (1 - u) + cc / (1 + u) + p ≠ 0) (hne1 : 1 - u ≠ 0)
    (hne2 : 1 + p * (1 - u ^ 2) / (2 * cc) ≠ 0) :
    (s * (cc / (1 - u) - cc / (1 + u)) + q) / (cc / (1 - u) + cc / (1 + u) + p) = (s * u + q * (1 - u ^ 2) / (2 * cc)) / (1 + p * (1 - u ^ 2) / (2 * cc)) := by
  field_simp
  ring

/-- For an uncharged centre node, the derivative of the centre-plate potential divided by s with respect to the normalised displacement u is (1 + k + k · u²) / (1 + k − k · u²)². -/
theorem deriv_normalised_output_wrt_displacement (u k : ℝ) (hu : 0 < u) (hk : 0 < k) (hne : 1 + k * (1 - u ^ 2) ≠ 0)
    (hne1 : (1 + k - k * u ^ 2) ^ 2 ≠ 0) :
    deriv (fun u ↦ u / (1 + k * (1 - u ^ 2))) u = (1 + k + k * u ^ 2) / (1 + k - k * u ^ 2) ^ 2 := by
  have hder : HasDerivAt (fun u ↦ u / (1 + k * (1 - u ^ 2))) _ u :=
    (hasDerivAt_id' _).fun_div (((((hasDerivAt_id' _).fun_pow 2).const_sub 1).const_mul k).const_add 1) hne
  rw [hder.deriv]
  ring

end OutputOfADifferentialCapacitiveHalf
